import Mathlib

/-!
# Mask and seed limits on HCl in selective SiGe growth

A SiGe seed and a dielectric mask receive the same total silane and germane flux f and the same HCl pressure p. Each arriving molecule supplies a atoms on the mask and b on the seed.

Mask adatoms are lost at the rate G = 1/u + q·p per adatom, where u is their lifetime without HCl and q the HCl removal coefficient. Their density at time t is nt, starting from a bare mask, and the tolerated density is nn. The seed grows at the net rate b·f − w·p, where w is its HCl etch coefficient.

A lastingly clean mask needs at least the HCl pressure (a·f/nn − 1/u)/q, the mask limit. Seed growth needs less than b·f/w, the seed limit. D stands for a/nn − q·b/w, r for a required seed growth rate, and fR for the flux (1/u − q·r/w)/D.
-/

open Real

namespace MaskAndSeedLimitsOnHcl

/-- The adatom density on an initially bare mask changes at a rate equal to the supply a·f minus the loss G·nt. -/
theorem mask_adatom_density_solves_rate_equation (a u q f p t G nt : ℝ) (ha : 0 < a) (hu : 0 < u) (hq : 0 < q) (hf : 0 < f) (hp : 0 < p)
    (ht : 0 < t) (eG : G = 1 / u + q * p) (ent : nt = a * f / G * (1 - exp ((-G) * t))) :
    deriv (fun t ↦ a * f / (1 / u + q * p) * (1 - exp ((-(1 / u + q * p)) * t))) t = a * f - G * nt := by
  subst ent eG
  have hder : HasDerivAt (fun t ↦ a * f / (1 / u + q * p) * (1 - exp ((-(1 / u + q * p)) * t))) _ t :=
    (((hasDerivAt_id' _).const_mul (-(1 / u + q * p))).exp.const_sub 1).const_mul (a * f / (1 / u + q * p))
  rw [hder.deriv]
  field_simp
  ring

/-- The seed limit minus the mask limit on the HCl pressure equals (1/u − D·f)/q. -/
theorem seed_limit_sub_mask_limit (a b nn u q w f D : ℝ) (ha : 0 < a) (hb : 0 < b) (hnn : 0 < nn) (hu : 0 < u) (hq : 0 < q)
    (hw : 0 < w) (hf : 0 < f) (eD : D = a / nn - q * b / w) :
    b * f / w - (a * f / nn - 1 / u) / q = (1 / u - D * f) / q := by
  subst eD
  field_simp
  ring

/-- The flux 1/(u·D), at which the mask limit and the seed limit coincide, equals nn/(a·u), the largest flux that leaves the mask clean without HCl, divided by 1 − q·b·nn/(w·a). -/
theorem flux_of_equal_limits_eq_hcl_free_flux_div (a b nn u q w D : ℝ) (ha : 0 < a) (hb : 0 < b) (hnn : 0 < nn) (hu : 0 < u) (hq : 0 < q)
    (hw : 0 < w) (hne : u * D ≠ 0) (hne1 : 1 - q * b * nn / (w * a) ≠ 0)
    (eD : D = a / nn - q * b / w) :
    1 / (u * D) = nn / (a * u) / (1 - q * b * nn / (w * a)) := by
  subst eD
  field_simp

/-- At the flux fR, the mask limit equals the HCl pressure at which the seed grows at exactly the required rate r. -/
theorem mask_limit_eq_pressure_for_required_growth (a b nn u q w r D fR : ℝ) (ha : 0 < a) (hb : 0 < b) (hnn : 0 < nn) (hu : 0 < u)
    (hq : 0 < q) (hw : 0 < w) (hr : 0 < r) (hne : D ≠ 0) (eD : D = a / nn - q * b / w)
    (efR : fR = (1 / u - q * r / w) / D) :
    (a * fR / nn - 1 / u) / q = (b * fR - r) / w := by
  subst efR eD
  grind

end MaskAndSeedLimitsOnHcl
